import Mathlib

/-!
# Absorbed energy density at the bottom of a resist film

A resist film of thickness T is lit uniformly from above at normal incidence. Its absorption coefficient al (for the energy flux, natural exponential) is the same at every depth and constant during exposure. Light travels only downward, without scattering or reflection at the bottom, and energy is counted where it is absorbed.

En is the energy per area that has entered the film, and z is the depth below its top surface. The energy per area passing depth z is En·exp(−al·z), and the energy absorbed per volume at the bottom is al·En·exp(−al·T). Relative to its value at al = 1/T, this bottom density is x·exp(1 − x) with x = al·T. The number d is the size of a fractional deviation of al from 1/T, and wc is a prescribed absorbed energy per volume at the bottom.
-/

open Real

namespace AbsorbedEnergyDensityAtTheBottom

/-- The derivative with respect to depth of the energy per area passing depth z is −al times that energy per area. -/
theorem deriv_energy_passing_depth (al z En : ℝ) (hal : 0 < al) (hz : 0 < z) (hEn : 0 < En) :
    deriv (fun z ↦ En * exp ((-al) * z)) z = (-al) * En * exp ((-al) * z) := by
  have hder : HasDerivAt (fun z ↦ En * exp ((-al) * z)) _ z :=
    ((hasDerivAt_id' _).const_mul (-al)).exp.const_mul En
  rw [hder.deriv]
  ring

/-- At fixed thickness and entering energy, the derivative of the bottom energy density with respect to the absorption coefficient is En·(1 − al·T)·exp(−al·T). -/
theorem deriv_bottom_density_wrt_absorption_coefficient (al T En : ℝ) (hal : 0 < al) (hT : 0 < T) (hEn : 0 < En) :
    deriv (fun al ↦ al * En * exp ((-al) * T)) al = En * (1 - al * T) * exp ((-al) * T) := by
  have hder : HasDerivAt (fun al ↦ al * En * exp ((-al) * T)) _ al :=
    ((hasDerivAt_id' _).mul_const En).fun_mul ((hasDerivAt_id' _).fun_neg.mul_const T).exp
  rw [hder.deriv]
  ring

/-- The relative bottom density for an absorption coefficient of (1 + d)/T minus that for (1 − d)/T equals 2·(d·cosh d − sinh d). -/
theorem excess_sub_shortfall_relative_bottom_density (d : ℝ) (hd : 0 < d) :
    (1 + d) * exp (-d) - (1 - d) * exp d = 2 * (d * cosh d - sinh d) := by
  simp only [Real.sinh_eq, Real.cosh_eq, Real.tanh_eq_sinh_div_cosh]
  field_simp
  ring

/-- Half the difference in relative bottom density between an excess and an equal shortfall, d·cosh d − sinh d, has the derivative d·sinh d with respect to d. -/
theorem deriv_half_excess_shortfall_difference (d : ℝ) (hd : 0 < d) :
    deriv (fun d ↦ d * cosh d - sinh d) d = d * sinh d := by
  have hder : HasDerivAt (fun d ↦ d * cosh d - sinh d) _ d :=
    ((hasDerivAt_id' _).fun_mul (hasDerivAt_id' _).cosh).fun_sub (hasDerivAt_id' _).sinh
  rw [hder.deriv]
  ring

/-- The entering energy per area required for the bottom density wc has zero derivative with respect to the absorption coefficient at al = 1/T. -/
theorem deriv_required_energy_eq_zero_at_inverse_thickness (T wc : ℝ) (hT : 0 < T) (hwc : 0 < wc) :
    deriv (fun al ↦ wc * exp (al * T) / al) (1 / T) = 0 := by
  have hder : HasDerivAt (fun al ↦ wc * exp (al * T) / al) _ (1 / T) :=
    (((hasDerivAt_id' _).mul_const T).exp.const_mul wc).fun_div (hasDerivAt_id' _) (by positivity)
  rw [hder.deriv]
  field_simp
  ring

/-- With an absorption coefficient of 1/T, the entering energy per area required for the bottom density wc is e·T·wc. -/
theorem required_energy_at_inverse_thickness (T wc : ℝ) (hT : 0 < T) (hwc : 0 < wc) :
    wc * exp (1 / T * T) / (1 / T) = exp 1 * T * wc := by
  field_simp

/-- At fixed absorption coefficient and entering energy, the derivative of the bottom energy density with respect to the film thickness is −al²·En·exp(−al·T). -/
theorem deriv_bottom_density_wrt_thickness (al T En : ℝ) (hal : 0 < al) (hT : 0 < T) (hEn : 0 < En) :
    deriv (fun T ↦ al * En * exp ((-al) * T)) T = (-al ^ 2) * En * exp ((-al) * T) := by
  have hder : HasDerivAt (fun T ↦ al * En * exp ((-al) * T)) _ T :=
    ((hasDerivAt_id' _).const_mul (-al)).exp.const_mul (al * En)
  rw [hder.deriv]
  ring

end AbsorbedEnergyDensityAtTheBottom
